import Mathlib

/-!
# Back-bond angle and hybridisation at the E′ centre in silica

The E′ centre in silica is modelled as a silicon atom with one hybrid holding the unpaired electron and three equivalent hybrids directed along the back bonds to oxygen. The four hybrids are orthonormal and share one s orbital. The symbol r is the ratio of s weight to p weight in the hybrid of the unpaired electron, and s is the normalised s fraction of that hybrid, so s = r/(1 + r). Each back hybrid then has the s fraction (1 − s)/3, and orthogonality of two back hybrids gives the cosine of the angle between two back bonds as −(1 − s)/(2 + s).
-/

open Real

namespace BackBondAngleAndHybridisationAt

/-- With the s fraction written as r/(1 + r), the cosine of the angle between two back bonds equals −1/(2 + 3r) for every positive ratio r of s weight to p weight. -/
theorem back_bond_cosine_in_terms_of_s_p_ratio (r : ℝ) (hr : 0 < r) :
    (-(1 - r / (1 + r))) / (2 + r / (1 + r)) = (-1) / (2 + 3 * r) := by
  field_simp
  ring

/-- For positive s, the derivative of the back-bond cosine −(1 − s)/(2 + s) with respect to the s fraction s is 3/(2 + s)². -/
theorem deriv_back_bond_cosine_wrt_s_fraction (s : ℝ) (hs : 0 < s) :
    deriv (fun s ↦ (-(1 - s)) / (2 + s)) s = 3 / (2 + s) ^ 2 := by
  have hder : HasDerivAt (fun s ↦ (-(1 - s)) / (2 + s)) _ s :=
    ((hasDerivAt_id' _).const_sub 1).fun_neg.fun_div ((hasDerivAt_id' _).const_add 2) (by positivity)
  rw [hder.deriv]
  ring

end BackBondAngleAndHybridisationAt
